import Mathlib

/-!
# Error propagation for a levitated particle after a sudden jump in trap frequency

A levitated particle starts in the ground state of a harmonic trap whose angular frequency jumps suddenly from ω₁ to a lower ω₂, with fixed centre and no damping or heating. Three quantities are measured: p, the root-mean-square position spread at the jump; q, the largest spread; and t, the time between successive maxima of the spread. Their independent relative standard uncertainties are v0, vm and vt, respectively.

The following formulas are taken as given. The initial angular frequency ω₁ is wf = πq/(tp). The mass divided by ħ is mf = t/(2πpq). With y = q/p = ω₁/ω₂, the probability of the new ground state after the jump is P₀ = 2√y/(1 + y).

To first order, a quantity's propagated variance is the sum, over p, q and t, of the squares of (partial derivative × measured value × relative uncertainty).
-/

open Real

namespace ErrorPropagationForALevitatedParticle

/-- The first-order propagated variance of the initial angular frequency wf = πq/(tp) equals wf² times the sum of the squared relative uncertainties of the two spreads and the time between maxima. -/
theorem initial_frequency_propagated_variance (p q t v0 vm vt wf : ℝ) (hp : 0 < p) (hq : 0 < q) (ht : 0 < t) (hv0 : 0 < v0)
    (hvm : 0 < vm) (hvt : 0 < vt) (ewf : wf = π * q / (t * p)) :
    (deriv (fun p ↦ π * q / (t * p)) p * p * v0) ^ 2 + (deriv (fun q ↦ π * q / (t * p)) q * q * vm) ^ 2 + (deriv (fun t ↦ π * q / (t * p)) t * t * vt) ^ 2 = wf ^ 2 * (v0 ^ 2 + vm ^ 2 + vt ^ 2) := by
  subst ewf
  have hder1 : HasDerivAt (fun p ↦ π * q / (t * p)) _ p :=
    (hasDerivAt_const _ (π * q)).fun_div ((hasDerivAt_id' _).const_mul t) (by positivity)
  have hder2 : HasDerivAt (fun q ↦ π * q / (t * p)) _ q :=
    ((hasDerivAt_id' _).const_mul π).div_const (t * p)
  have hder3 : HasDerivAt (fun t ↦ π * q / (t * p)) _ t :=
    (hasDerivAt_const _ (π * q)).fun_div ((hasDerivAt_id' _).mul_const p) (by positivity)
  rw [hder1.deriv, hder2.deriv, hder3.deriv]
  field_simp
  ring

/-- The first-order propagated variance of the mass divided by ħ, mf = t/(2πpq), equals mf² times the sum of the squared relative uncertainties of the two spreads and the time between maxima. -/
theorem mass_over_hbar_propagated_variance (p q t v0 vm vt mf : ℝ) (hp : 0 < p) (hq : 0 < q) (ht : 0 < t) (hv0 : 0 < v0)
    (hvm : 0 < vm) (hvt : 0 < vt) (emf : mf = t / (2 * π * p * q)) :
    (deriv (fun p ↦ t / (2 * π * p * q)) p * p * v0) ^ 2 + (deriv (fun q ↦ t / (2 * π * p * q)) q * q * vm) ^ 2 + (deriv (fun t ↦ t / (2 * π * p * q)) t * t * vt) ^ 2 = mf ^ 2 * (v0 ^ 2 + vm ^ 2 + vt ^ 2) := by
  subst emf
  have hder1 : HasDerivAt (fun p ↦ t / (2 * π * p * q)) _ p :=
    (hasDerivAt_const _ t).fun_div (((hasDerivAt_id' _).const_mul (2 * π)).mul_const q) (by positivity)
  have hder2 : HasDerivAt (fun q ↦ t / (2 * π * p * q)) _ q :=
    (hasDerivAt_const _ t).fun_div ((hasDerivAt_id' _).const_mul (2 * π * p)) (by positivity)
  have hder3 : HasDerivAt (fun t ↦ t / (2 * π * p * q)) _ t :=
    (hasDerivAt_id' _).div_const (2 * π * p * q)
  rw [hder1.deriv, hder2.deriv, hder3.deriv]
  field_simp
  ring

/-- For a positive spread ratio y, the ground-state probability P₀ = 2√y/(1 + y) satisfies y·dP₀/dy = −P₀·(y − 1)/(2(y + 1)). -/
theorem ground_state_probability_sensitivity_to_spread_ratio (y : ℝ) (hy : 0 < y) :
    y * deriv (fun y ↦ 2 * √y / (1 + y)) y = (-2) * √y / (1 + y) * (y - 1) / (2 * (y + 1)) := by
  have hder : HasDerivAt (fun y ↦ 2 * √y / (1 + y)) _ y :=
    (((hasDerivAt_id' _).sqrt (by positivity)).const_mul 2).fun_div ((hasDerivAt_id' _).const_add 1) (by positivity)
  rw [hder.deriv]
  field_simp
  rw [Real.sq_sqrt (by positivity)]
  ring

end ErrorPropagationForALevitatedParticle
